import Mathlib

/-!
# Static sources of a massive scalar field: energy shift and Yukawa force

A free real scalar field φ of positive mass couples linearly to a prescribed static source ρ, adding −ρφ to the energy density (units ħ = c = 1).

In the first theorem, w > 0 is the frequency of one real spatial mode, with w² equal to momentum squared plus mass squared, and jv is the component of ρ in that mode. The mode amplitude is q + jv/w², so q is its displacement from the classical static value jv/w².

In the second theorem, ms is the field mass, rs is the distance between two static point sources, and ga and gb are their dimensionless couplings. Their interaction energy, measured from infinite separation, is taken as given in the Yukawa form V = −ga·gb·exp(−ms·rs)/(4π·rs). The radial force is −dV/d(rs); negative values mean attraction.
-/

open Real

namespace StaticSourcesOfAMassiveScalar

/-- The potential energy of a mode of frequency w driven by a static source jv, evaluated at amplitude q + jv/w², equals the source-free potential energy w²q²/2 plus the constant −jv²/(2w²). -/
theorem static_source_shifts_mode_potential_energy (q jv w : ℝ) (hw : 0 < w) :
    w ^ 2 * (q + jv / w ^ 2) ^ 2 / 2 - jv * (q + jv / w ^ 2) = w ^ 2 * q ^ 2 / 2 - jv ^ 2 / (2 * w ^ 2) := by
  field_simp
  ring

/-- For positive mass, distance and couplings, minus the derivative of the Yukawa energy with respect to the distance rs is the radial force −ga·gb·(1 + ms·rs)·exp(−ms·rs)/(4π·rs²). -/
theorem radial_force_of_yukawa_potential (ms rs ga gb : ℝ) (hms : 0 < ms) (hrs : 0 < rs) (hga : 0 < ga) (hgb : 0 < gb) :
    -deriv (fun rs ↦ (-ga) * gb * (exp ((-ms) * rs) / (4 * π * rs))) rs = (-ga) * gb * (1 + ms * rs) * exp ((-ms) * rs) / (4 * π * rs ^ 2) := by
  have hder : HasDerivAt (fun rs ↦ (-ga) * gb * (exp ((-ms) * rs) / (4 * π * rs))) _ rs :=
    (((hasDerivAt_id' _).const_mul (-ms)).exp.fun_div ((hasDerivAt_id' _).const_mul (4 * π)) (by positivity)).const_mul ((-ga) * gb)
  rw [hder.deriv]
  field_simp
  ring

end StaticSourcesOfAMassiveScalar
